import Mathlib

/-!
# Temperature dependence of the base–emitter voltage and the effect of a sign slip

A model SiGe transistor obeys I_C = I_S·exp(qV_BE/(k_B·T)) with saturation current I_S = A·T^η·exp(−qV_G0/(k_B·T)), and is biased at collector current I_C = B·T^m; A, B, V_G0, η and m are temperature independent. Its base–emitter voltage is then

V_BE = V_G0·(1 − T/T₀) + V_BE(T₀)·T/T₀ − (η − m)·(k_B·T/q)·ln(T/T₀).

The theorems take this formula as given. A sign slip, η + m in place of η − m, yields a wrong voltage V_w.

Symbols: t is the absolute temperature T; t0 the reference temperature T₀; kq is k_B/q, Boltzmann's constant over the elementary charge; vg is V_G0, the base's effective gap voltage extrapolated to zero temperature; v0 is V_BE(T₀); et is η; mm is m. All these are assumed positive. Further, vr is the correct V_BE and vw the wrong V_w, both at T; log is the natural logarithm.
-/

open Real

namespace TemperatureDependenceOfTheBaseEmitter

/-- With V_BE given by the correct formula, the reduced voltage q(V_BE − V_G0)/(k_B·T) at T minus its value at T₀ equals −(η − m)·ln(T/T₀). -/
theorem reduced_voltage_change_eq_neg_eta_minus_m_times_log_temperature_ratio (t t0 kq vg v0 et mm vr : ℝ) (ht : 0 < t) (ht0 : 0 < t0) (hkq : 0 < kq) (hvg : 0 < vg)
    (hv0 : 0 < v0) (het : 0 < et) (hmm : 0 < mm)
    (evr : vr = vg * (1 - t / t0) + v0 * t / t0 - (et - mm) * kq * t * log (t / t0)) :
    (vr - vg) / (kq * t) - (v0 - vg) / (kq * t0) = (-(et - mm)) * log (t / t0) := by
  subst evr
  field_simp
  ring

/-- For m = η the correct formula reduces to V_G0 + (V_BE(T₀) − V_G0)·T/T₀, a straight line in T. -/
theorem voltage_linear_in_temperature_for_equal_exponents (t t0 kq vg v0 et : ℝ) (ht : 0 < t) (ht0 : 0 < t0) (hkq : 0 < kq) (hvg : 0 < vg)
    (hv0 : 0 < v0) (het : 0 < et) :
    vg * (1 - t / t0) + v0 * t / t0 - (et - et) * kq * t * log (t / t0) = vg + (v0 - vg) * t / t0 := by
  ring

/-- The wrong formula, evaluated with η − 2m in place of η, gives the same voltage as the correct formula with η. -/
theorem wrong_formula_with_eta_minus_two_m_gives_correct_voltage (t t0 kq vg v0 et mm vr : ℝ) (ht : 0 < t) (ht0 : 0 < t0) (hkq : 0 < kq) (hvg : 0 < vg)
    (hv0 : 0 < v0) (het : 0 < et) (hmm : 0 < mm)
    (evr : vr = vg * (1 - t / t0) + v0 * t / t0 - (et - mm) * kq * t * log (t / t0)) :
    vg * (1 - t / t0) + v0 * t / t0 - (et - 2 * mm + mm) * kq * t * log (t / t0) = vr := by
  subst evr
  ring

end TemperatureDependenceOfTheBaseEmitter
